import Mathlib

/-!
# Debye–Waller exponent and intensity balance in rock salt

A harmonic crystal in thermal equilibrium scatters a wave of wavelength λ once, at Bragg angle θ. Thermal motion multiplies the scattering amplitude of each atom by e^(−W), where W is half the mean square of the scattering vector dotted with the atom's displacement. In the first theorem, s is sin θ/λ, so the scattering vector has length 4πs, and U is the mean-square displacement along one axis at an isotropic site.

The second theorem concerns rock salt, NaCl. Here f1 and f2 are the real, positive scattering amplitudes of Na and Cl without thermal motion, and E1 and E2 are their factors e^(−W). The same f1, f2, E1 and E2 are used at the even and the odd Bragg position. Intensities are in units where one Na–Cl pair has Bragg intensity (f1·E1 ± f2·E2)², plus for even and minus for odd reflections.
-/

open Real

namespace DebyeWallerExponentAndIntensityBalance

/-- Half the squared length of the scattering vector, 4πs, times the mean-square displacement U along one axis equals 8π²U·s². -/
theorem isotropic_debye_waller_exponent (s U : ℝ) (hs : 0 < s) (hU : 0 < U) :
    (4 * π * s) ^ 2 * U / 2 = 8 * π ^ 2 * U * s ^ 2 := by
  ring

/-- The mean of the even and odd Bragg intensities, plus the diffuse terms f1²(1 − E1²) of Na and f2²(1 − E2²) of Cl, equals f1² + f2². -/
theorem bragg_mean_add_diffuse_eq_rigid_total (f1 f2 E1 E2 : ℝ) (hf1 : 0 < f1) (hf2 : 0 < f2) (hE1 : 0 < E1) (hE2 : 0 < E2) :
    ((f1 * E1 + f2 * E2) ^ 2 + (f1 * E1 - f2 * E2) ^ 2) / 2 + f1 ^ 2 * (1 - E1 ^ 2) + f2 ^ 2 * (1 - E2 ^ 2) = f1 ^ 2 + f2 ^ 2 := by
  ring

end DebyeWallerExponentAndIntensityBalance
